import Mathlib

/-!
# Shockley–Read–Hall generation with free carriers present

One Shockley–Read–Hall level in a nondegenerate semiconductor is in steady state in the dark. n, p are the free electron and hole densities; tn, tp their capture times, 1/(cross section × thermal speed × centre density); m is the intrinsic density. In the rate formulas, x is the level's energy above the intrinsic level in units of kT, n1 = m·exp(x) and p1 = m·exp(−x). Write τ_g = tp·exp(x)+tn·exp(−x) for the generation lifetime, n* = m·τ_g/tp and p* = m·τ_g/tn.

Fermi functions f(s) = 1/(1+exp(s)) serve to approximate the generation profile of a reverse-biased abrupt n⁺p junction, assuming the depletion approximation and constant quasi-Fermi levels. In their difference, x is instead the potential relative to the neutral p region, in units of kT/q; a and b are its values where p = p* and n = n*, respectively.
-/

open Real

namespace ShockleyReadHallGenerationWithFree

/-- When the fraction of centres holding an electron is θ = (tp·n + tn·p1)/D, with D = tp·(n + n1) + tn·(p + p1), the net electron emission rate (n1·θ − n·(1 − θ))/tn equals the Shockley–Read–Hall rate (n1·p1 − n·p)/D. -/
theorem net_electron_emission_eq_srh_rate (n p n1 p1 tn tp : ℝ) (hn : 0 < n) (hp : 0 < p) (hn1 : 0 < n1) (hp1 : 0 < p1)
    (htn : 0 < tn) (htp : 0 < tp) :
    (n1 * (tp * n + tn * p1) / (tp * (n + n1) + tn * (p + p1)) - n * (1 - (tp * n + tn * p1) / (tp * (n + n1) + tn * (p + p1)))) / tn = (n1 * p1 - n * p) / (tp * (n + n1) + tn * (p + p1)) := by
  field_simp
  ring

/-- At the same occupied fraction θ = (tp·n + tn·p1)/D, with D = tp·(n + n1) + tn·(p + p1), the net hole emission rate (p1·(1 − θ) − p·θ)/tp also equals (n1·p1 − n·p)/D. -/
theorem net_hole_emission_eq_srh_rate (n p n1 p1 tn tp : ℝ) (hn : 0 < n) (hp : 0 < p) (hn1 : 0 < n1) (hp1 : 0 < p1)
    (htn : 0 < tn) (htp : 0 < tp) :
    (p1 * (1 - (tp * n + tn * p1) / (tp * (n + n1) + tn * (p + p1))) - p * (tp * n + tn * p1) / (tp * (n + n1) + tn * (p + p1))) / tp = (n1 * p1 - n * p) / (tp * (n + n1) + tn * (p + p1)) := by
  field_simp
  ring

/-- With n = p = 0, the Shockley–Read–Hall generation rate equals m/τ_g, the intrinsic density divided by the generation lifetime. -/
theorem carrier_free_generation_rate (tn tp m x : ℝ) (htn : 0 < tn) (htp : 0 < tp) (hm : 0 < m)
    (hne : tp * (0 + m * exp x) + tn * (0 + m * exp (-x)) ≠ 0) :
    (m ^ 2 - 0 * 0) / (tp * (0 + m * exp x) + tn * (0 + m * exp (-x))) = m / (tp * exp x + tn * exp (-x)) := by
  field_simp
  ring

/-- With free carriers present, the Shockley–Read–Hall generation rate equals the carrier-free rate m/τ_g times the factor (1 − n·p/m²)/(1 + n/n* + p/p*). -/
theorem srh_rate_eq_carrier_free_rate_times_carrier_factor (n p tn tp m x : ℝ) (hn : 0 < n) (hp : 0 < p) (htn : 0 < tn) (htp : 0 < tp) (hm : 0 < m) :
    (m ^ 2 - n * p) / (tp * (n + m * exp x) + tn * (p + m * exp (-x))) = m / (tp * exp x + tn * exp (-x)) * (1 - n * p / m ^ 2) / (1 + n * tp / (m * (tp * exp x + tn * exp (-x))) + p * tn / (m * (tp * exp x + tn * exp (-x)))) := by
  field_simp
  ring

/-- For Fermi functions with steps at positive potentials a and b, the difference f(x − b) − f(x − a) equals (1 − δ)/(1 + exp(a − x) + exp(x − b) + δ), where δ = exp(a − b). -/
theorem fermi_function_difference_as_single_fraction (a b x : ℝ) (ha : 0 < a) (hb : 0 < b) :
    1 / (1 + exp (x - b)) - 1 / (1 + exp (x - a)) = (1 - exp (a - b)) / (1 + exp (a - x) + exp (x - b) + exp (a - b)) := by
  simp only [Real.exp_add, Real.exp_sub, Real.exp_neg]
  field_simp
  ring

/-- For any real number x, the Fermi function satisfies f(x) + f(−x) = 1. -/
theorem fermi_function_at_opposite_arguments_sums_to_one (x : ℝ) :
    1 / (1 + exp x) + 1 / (1 + exp (-x)) = 1 := by
  simp only [Real.exp_add, Real.exp_sub, Real.exp_neg]
  field_simp
  ring

end ShockleyReadHallGenerationWithFree
